import Mathlib

/-!
# Strong-collision and Lindemann rate constants for unimolecular dissociation

Molecules dissociate irreversibly once their internal energy exceeds a threshold. Collisions occur at the rate w per molecule, the same for all energies, and each gives the molecule a new energy drawn from the equilibrium distribution. Reactant is supplied below threshold, and the population above it is stationary.

Fr is the equilibrium fraction of molecules above threshold (the energised molecules), and k is the dissociation rate at a given energy there. The strong-collision rate constant is Fr times the equilibrium mean of w·k/(k + w) over the energised molecules. The Lindemann rate constant applies the same function to the mean dissociation rate instead. This mean is kap in the Lindemann formula; in the tangent identity kap is any positive rate. a and b are the dissociation rates of two groups, each half of the energised molecules at equilibrium.
-/

open Real

namespace StrongCollisionAndLindemannRateConstants

/-- The product of the high-pressure rate constant Fr·kap and the low-pressure rate constant Fr·w, divided by their sum, equals Fr·w·kap/(kap + w). -/
theorem lindemann_rate_from_high_and_low_pressure_limits (w kap Fr : ℝ) (hw : 0 < w) (hkap : 0 < kap) (hFr : 0 < Fr) :
    Fr * kap * (Fr * w) / (Fr * kap + Fr * w) = Fr * w * kap / (kap + w) := by
  field_simp

/-- The derivative of w·k/(k + w) with respect to the dissociation rate k, at fixed collision rate w, is w²/(k + w)². -/
theorem deriv_strong_collision_function (k w : ℝ) (hk : 0 < k) (hw : 0 < w) :
    deriv (fun k ↦ w * k / (k + w)) k = w ^ 2 / (k + w) ^ 2 := by
  have hder : HasDerivAt (fun k ↦ w * k / (k + w)) _ k :=
    ((hasDerivAt_id' _).const_mul w).fun_div ((hasDerivAt_id' _).add_const w) (by positivity)
  rw [hder.deriv]
  ring

/-- The tangent to the function w·k/(k + w) at the rate kap, evaluated at k, minus the function itself at k, equals w²(k − kap)²/((k + w)(kap + w)²). -/
theorem tangent_height_above_strong_collision_function (k w kap : ℝ) (hk : 0 < k) (hw : 0 < w) (hkap : 0 < kap) :
    w * kap / (kap + w) + deriv (fun k ↦ w * k / (k + w)) kap * (k - kap) - w * k / (k + w) = w ^ 2 * (k - kap) ^ 2 / ((k + w) * (kap + w) ^ 2) := by
  have hder : HasDerivAt (fun k ↦ w * k / (k + w)) _ kap :=
    ((hasDerivAt_id' _).const_mul w).fun_div ((hasDerivAt_id' _).add_const w) (by positivity)
  rw [hder.deriv]
  field_simp
  ring

/-- For two equal groups of energised molecules with dissociation rates a and b, the Lindemann rate constant minus the strong-collision rate constant equals Fr·w²((b − a)/2)² divided by ((a + b)/2 + w)(a + w)(b + w). -/
theorem lindemann_minus_strong_collision_two_groups (w a b Fr : ℝ) (hw : 0 < w) (ha : 0 < a) (hb : 0 < b) (hFr : 0 < Fr) :
    Fr * w * ((a + b) / 2) / ((a + b) / 2 + w) - Fr * (w * a / (a + w) + w * b / (b + w)) / 2 = Fr * w ^ 2 * ((b - a) / 2) ^ 2 / (((a + b) / 2 + w) * (a + w) * (b + w)) := by
  field_simp
  ring

end StrongCollisionAndLindemannRateConstants
